import Mathlib

/-!
# The 4dᴺ → 4dᴺ⁻¹4f transition array: symmetry of the parabolic factor and spin-orbit moments

Consider the electric-dipole lines 4dᴺ → 4dᴺ⁻¹4f, weighted by line strength, without configuration mixing, and with one set of radial integrals for both configurations and all N. The Coulomb variance of the line energies is (N−1)(10−N)/8 times its value at N = 2.

The spin-orbit variance is independent of N and is evaluated at N = 1. There the three lines have these weights and shifts from the difference of the configuration averages, taken as given:
d₃/₂ → f₅/₂: weight 2/5, shift (3/2)·za − 2·zb;
d₅/₂ → f₇/₂: weight 4/7, shift −za + (3/2)·zb;
d₅/₂ → f₅/₂: weight 1/35, shift −za − 2·zb.

In the two spin-orbit theorems, za and zb are the positive spin-orbit parameters ζ of 4d and 4f, respectively. In the symmetry theorem, zb instead denotes the electron number N, treated as a positive real.
-/

open Real

namespace TheDDFTransitionArray

/-- The factor (N−1)(10−N)/8 of the Coulomb variance is unchanged when N, written zb here, is replaced by 11 − N. -/
theorem parabolic_factor_symmetric (zb : ℝ) (hzb : 0 < zb) :
    (11 - zb - 1) * (10 - (11 - zb)) / 8 = (zb - 1) * (10 - zb) / 8 := by
  ring

/-- The weighted shifts of the lines d₃/₂ → f₅/₂ and d₅/₂ → f₇/₂ add up to minus the weighted shift of d₅/₂ → f₅/₂. That is, the weighted mean of the three spin-orbit shifts is zero. -/
theorem weighted_spin_orbit_shifts_cancel (za zb : ℝ) (hza : 0 < za) (hzb : 0 < zb) :
    2 / 5 * (3 / 2 * za - 2 * zb) + 4 / 7 * ((-za) + 3 / 2 * zb) = (-1) / 35 * ((-za) - 2 * zb) := by
  ring

/-- With the weights 2/5, 4/7 and 1/35, the mean square of the three spin-orbit shifts equals (3/2)·za² − 4·za·zb + 3·zb², where za and zb are the 4d and 4f spin-orbit parameters. -/
theorem weighted_mean_square_of_spin_orbit_shifts (za zb : ℝ) (hza : 0 < za) (hzb : 0 < zb) :
    2 / 5 * (3 / 2 * za - 2 * zb) ^ 2 + 4 / 7 * ((-za) + 3 / 2 * zb) ^ 2 + 1 / 35 * ((-za) - 2 * zb) ^ 2 = 3 / 2 * za ^ 2 - 4 * za * zb + 3 * zb ^ 2 := by
  ring

end TheDDFTransitionArray
